import Mathlib

/-!
# Transition paths over a parabolic barrier: growth of the variance and the long-time correction

A coordinate x performs overdamped Brownian motion in the potential −Kx²/2, with K > 0, friction coefficient ζ and Gaussian white noise at thermal energy kT. It starts at x = −a at time t = 0. The rate is Ws = K/ζ, the diffusion coefficient is Ds = kT/ζ, and var = (Ds/Ws)(exp(2·Ws·t) − 1) is the variance of x at time t.

The boundaries x = ±a are open (non-absorbing) and lie at the reduced depth ep = Ka²/(2kT) below the barrier top. The density of transition-path times is defined as the normalised probability current at +a. With y = exp(−Ws·t), it equals a constant times y times the factor exp(−2·ep·y/(1 − y))/((1 − y)^(3/2)·(1 + y)^(1/2)). Long times correspond to y → 0. The expressions for the variance and this factor are taken as given.
-/

open Real

namespace TransitionPathsOverAParabolicBarrier

/-- The variance var = (Ds/Ws)(exp(2·Ws·t) − 1) of the position has the time derivative 2·Ws·var + 2·Ds. -/
theorem variance_growth_rate (t Ws Ds var : ℝ) (ht : 0 < t) (hWs : 0 < Ws) (hDs : 0 < Ds)
    (evar : var = Ds / Ws * (exp (2 * Ws * t) - 1)) :
    deriv (fun t ↦ Ds / Ws * (exp (2 * Ws * t) - 1)) t = 2 * Ws * var + 2 * Ds := by
  subst evar
  have hder : HasDerivAt (fun t ↦ Ds / Ws * (exp (2 * Ws * t) - 1)) _ t :=
    (((hasDerivAt_id' _).const_mul (2 * Ws)).exp.sub_const 1).const_mul (Ds / Ws)
  rw [hder.deriv]
  field_simp
  ring

/-- The factor exp(−2·ep·y/(1 − y))/((1 − y)^(3/2)·(1 + y)^(1/2)) in the density of transition-path times has the derivative 1 − 2·ep with respect to y at y = 0. -/
theorem long_time_factor_first_order_coefficient (ep : ℝ) (hep : 0 < ep) (hne : (√(1 - 0)) ^ 3 * √(1 + 0) ≠ 0) :
    deriv (fun y ↦ exp ((-2) * ep * y / (1 - y)) / ((√(1 - y)) ^ 3 * √(1 + y))) 0 = 1 - 2 * ep := by
  have hder : HasDerivAt (fun y ↦ exp ((-2) * ep * y / (1 - y)) / ((√(1 - y)) ^ 3 * √(1 + y))) _ 0 :=
    (((hasDerivAt_id' _).const_mul ((-2) * ep)).fun_div ((hasDerivAt_id' _).const_sub 1) (by positivity)).exp.fun_div (((((hasDerivAt_id' _).const_sub 1).sqrt (by positivity)).fun_pow 3).fun_mul (((hasDerivAt_id' _).const_add 1).sqrt (by positivity))) (by positivity)
  rw [hder.deriv]
  simp
  ring

end TransitionPathsOverAParabolicBarrier
